import Mathlib

/-!
# Band offsets between silicon and an oxide with interface states

Silicon (a) meets an oxide (b). Interface states of constant density form one sheet on each side, and electrons pass only between these sheets; the bands outside are flat. Electron affinities xa, xb and neutrality levels fa, fb are measured downward from the vacuum level of each separate solid; ga, gb are the band gaps. The fraction s of the misalignment fa − fb remains after the charge transfer. The conduction offset is (xa − fa) − (xb − fb) + s(fa − fb), and the valence offset is gb − ga minus the conduction offset. A narrowing u of the silicon gap turns ga into ga − u, xa into xa + u and fa into fa + u/2.

For equal state densities D (per area and energy) on both sides, q = e²Dd/(2ε₀εᵢ) and s = 1/(1 + q), with sheet separation d and relative permittivity εᵢ between the sheets.
-/

open Real

namespace BandOffsetsBetweenSiliconAndAn

/-- The derivative of the conduction offset with respect to the oxide neutrality level, at fixed affinities, is 1 − s. -/
theorem conduction_offset_derivative_in_oxide_neutrality_level (xa xb fa fb s : ℝ) (hxa : 0 < xa) (hxb : 0 < xb) (hfa : 0 < fa) (hfb : 0 < fb)
    (hs : 0 < s) :
    deriv (fun fb ↦ xa - fa - (xb - fb) + s * (fa - fb)) fb = 1 - s := by
  have hder : HasDerivAt (fun fb ↦ xa - fa - (xb - fb) + s * (fa - fb)) _ fb :=
    (((hasDerivAt_id' _).const_sub xb).const_sub (xa - fa)).fun_add (((hasDerivAt_id' _).const_sub fa).const_mul s)
  rw [hder.deriv]
  ring

/-- The derivative of the conduction offset with respect to the narrowing u of the silicon gap is (1 + s)/2. -/
theorem conduction_offset_derivative_in_silicon_gap_narrowing (xa xb fa fb s u : ℝ) (hxa : 0 < xa) (hxb : 0 < xb) (hfa : 0 < fa) (hfb : 0 < fb)
    (hs : 0 < s) (hu : 0 < u) :
    deriv (fun u ↦ xa + u - fa - u / 2 - (xb - fb) + s * (fa + u / 2 - fb)) u = (1 + s) / 2 := by
  have hder : HasDerivAt (fun u ↦ xa + u - fa - u / 2 - (xb - fb) + s * (fa + u / 2 - fb)) _ u :=
    (((((hasDerivAt_id' _).const_add xa).sub_const fa).fun_sub ((hasDerivAt_id' _).div_const 2)).sub_const (xb - fb)).fun_add (((((hasDerivAt_id' _).div_const 2).const_add fa).sub_const fb).const_mul s)
  rw [hder.deriv]
  ring

/-- The derivative of the valence offset with respect to the narrowing u of the silicon gap is (1 − s)/2. -/
theorem valence_offset_derivative_in_silicon_gap_narrowing (xa xb fa fb ga gb s u : ℝ) (hxa : 0 < xa) (hxb : 0 < xb) (hfa : 0 < fa) (hfb : 0 < fb)
    (hga : 0 < ga) (hgb : 0 < gb) (hs : 0 < s) (hu : 0 < u) :
    deriv (fun u ↦ gb - (ga - u) - (xa + u - fa - u / 2 - (xb - fb) + s * (fa + u / 2 - fb))) u = (1 - s) / 2 := by
  have hder : HasDerivAt (fun u ↦ gb - (ga - u) - (xa + u - fa - u / 2 - (xb - fb) + s * (fa + u / 2 - fb))) _ u :=
    (((hasDerivAt_id' _).const_sub ga).const_sub gb).fun_sub ((((((hasDerivAt_id' _).const_add xa).sub_const fa).fun_sub ((hasDerivAt_id' _).div_const 2)).sub_const (xb - fb)).fun_add (((((hasDerivAt_id' _).div_const 2).const_add fa).sub_const fb).const_mul s))
  rw [hder.deriv]
  ring

/-- When the oxide-side state density doubles from equal densities, so that q becomes 4q/3, the remaining fraction of the misalignment changes by −q/((1 + q)(3 + 4q)). -/
theorem change_of_remaining_fraction_when_oxide_state_density_doubles (q : ℝ) (hq : 0 < q) :
    1 / (1 + 4 * q / 3) - 1 / (1 + q) = (-q) / ((1 + q) * (3 + 4 * q)) := by
  field_simp
  ring

/-- When q doubles, as in the limit of unlimited oxide-side state density, the remaining fraction of the misalignment drops by q/((1 + q)(1 + 2q)). -/
theorem drop_of_remaining_fraction_at_unlimited_oxide_state_density (q : ℝ) (hq : 0 < q) :
    1 / (1 + q) - 1 / (1 + 2 * q) = q / ((1 + q) * (1 + 2 * q)) := by
  field_simp
  ring

/-- The derivative of the conduction offset with respect to s, at fixed level energies, is the initial misalignment fa − fb of the neutrality levels. -/
theorem conduction_offset_derivative_in_remaining_fraction (xa xb fa fb s : ℝ) (hxa : 0 < xa) (hxb : 0 < xb) (hfa : 0 < fa) (hfb : 0 < fb)
    (hs : 0 < s) :
    deriv (fun s ↦ xa - fa - (xb - fb) + s * (fa - fb)) s = fa - fb := by
  have hder : HasDerivAt (fun s ↦ xa - fa - (xb - fb) + s * (fa - fb)) _ s :=
    ((hasDerivAt_id' _).mul_const (fa - fb)).const_add (xa - fa - (xb - fb))
  rw [hder.deriv]
  ring

end BandOffsetsBetweenSiliconAndAn
